import Mathlib

/-!
# Potential sag in the gap between two gates

A doped channel (fixed charge density −qN, permittivity ε) runs under two long, equally biased gates separated by a gap |x| < L/2 without gate coupling. Holes are omitted; electrons have density n = N·exp(ψ/Vₜ), where Vₜ is the thermal voltage. The potential obeys ψ″ = q(N+n)/ε in the gap and ψ″ = (ψ−Us)/a² + qn/ε under the gates, with ψ and ψ′ continuous.

Here L is the gap width, a the gate coupling length, Us the overdrive (the electron-free long-channel potential), and k = qN/ε. In scaled form, u = ψ/Vₜ and lengths are measured in L_D = √(εVₜ/(qN)): ls = a/L_D and hs = L/(2L_D). Further, rs is n/N deep under a gate, and ds and Ds are the drops of u from there to the gate edge and to the gap centre, respectively.
-/

open Real

namespace PotentialSagInTheGapBetween

/-- Without electrons, the gap parabola ψ(0) + kx²/2, with its centre k(L²/8 + aL/2) below Us, takes the same value at the gate edge x = L/2 as the potential under the gate, Us − (kaL/2)·exp(−(x − L/2)/a). -/
theorem electron_free_potentials_match_at_gate_edge (a L k Us : ℝ) (ha : 0 < a) (hL : 0 < L) (hk : 0 < k) (hUs : 0 < Us) :
    Us - k * (L ^ 2 / 8 + a * L / 2) + k * (L / 2) ^ 2 / 2 = Us - k * a * L / 2 * exp ((-(L / 2 - L / 2)) / a) := by
  simp
  ring

/-- With electrons kept, the gate-side expression for u′²/2 at the gate edge minus the gap-side expression equals ds²/(2ls²) + (rs + 1)ds − (Ds + rs − rs·exp(−Ds)), where rs·exp(−Ds) is n/N at the gap centre. -/
theorem slope_mismatch_at_gate_edge_with_electrons (rs ls Ds ds : ℝ) (hrs : 0 < rs) (hls : 0 < ls) (hDs : 0 < Ds) (hds : 0 < ds) :
    ds ^ 2 / (2 * ls ^ 2) + rs * (exp (-ds) - 1 + ds) - (Ds - ds + rs * exp (-Ds) * (exp (Ds - ds) - 1)) = ds ^ 2 / (2 * ls ^ 2) + (rs + 1) * ds - (Ds + rs - rs * exp (-Ds)) := by
  simp only [Real.exp_add, Real.exp_sub, Real.exp_neg]
  field_simp
  ring

/-- Substituting the edge drop ds = ls·hs into the electron-free expression ds²/(2ls²) + ds for the central dip gives hs²/2 + ls·hs. -/
theorem scaled_electron_free_dip_from_edge_drop (ls hs : ℝ) (hls : 0 < ls) (hhs : 0 < hs) :
    (ls * hs) ^ 2 / (2 * ls ^ 2) + ls * hs = hs ^ 2 / 2 + ls * hs := by
  field_simp

end PotentialSagInTheGapBetween
